import Mathlib

/-!
# Recombination rate and differential lifetime in a micro-LED

Electrons and holes fill the active region of an InGaN micro-LED uniformly and with equal densities x. They recombine at the rate per volume R = k1·x + k2·x² + k3·x³, with constant coefficients at fixed temperature. The quadratic term, with coefficient k2, is radiative; the linear and cubic terms, with coefficients k1 and k3, emit no light. The slope of R with respect to x is R′ = k1 + 2·k2·x + 3·k3·x². Its value at the steady operating density is the inverse of the differential lifetime, which governs the response to a small modulation of the current. The symbol s is an excess carrier density added to x. All these quantities are taken as positive.
-/

open Real

namespace RecombinationRateAndDifferentialLifetimeIn

/-- The derivative of the recombination rate with respect to the carrier density x is k1 + 2·k2·x + 3·k3·x². -/
theorem deriv_recombination_rate (x k1 k2 k3 : ℝ) (hx : 0 < x) (hk1 : 0 < k1) (hk2 : 0 < k2) (hk3 : 0 < k3) :
    deriv (fun x ↦ k1 * x + k2 * x ^ 2 + k3 * x ^ 3) x = k1 + 2 * k2 * x + 3 * k3 * x ^ 2 := by
  have hder : HasDerivAt (fun x ↦ k1 * x + k2 * x ^ 2 + k3 * x ^ 3) _ x :=
    (((hasDerivAt_id' _).const_mul k1).fun_add (((hasDerivAt_id' _).fun_pow 2).const_mul k2)).fun_add (((hasDerivAt_id' _).fun_pow 3).const_mul k3)
  rw [hder.deriv]
  ring

/-- The carrier density times the slope R′, minus the recombination rate R, equals k2·x² + 2·k3·x³. -/
theorem density_mul_slope_sub_rate (x k1 k2 k3 : ℝ) (hx : 0 < x) (hk1 : 0 < k1) (hk2 : 0 < k2) (hk3 : 0 < k3) :
    x * (k1 + 2 * k2 * x + 3 * k3 * x ^ 2) - (k1 * x + k2 * x ^ 2 + k3 * x ^ 3) = k2 * x ^ 2 + 2 * k3 * x ^ 3 := by
  ring

/-- Three times the recombination rate R, minus the carrier density times the slope R′, equals 2·k1·x + k2·x². -/
theorem three_mul_rate_sub_density_mul_slope (x k1 k2 k3 : ℝ) (hx : 0 < x) (hk1 : 0 < k1) (hk2 : 0 < k2) (hk3 : 0 < k3) :
    3 * (k1 * x + k2 * x ^ 2 + k3 * x ^ 3) - x * (k1 + 2 * k2 * x + 3 * k3 * x ^ 2) = 2 * k1 * x + k2 * x ^ 2 := by
  ring

/-- The recombination rate at density x + s equals the rate at x plus a linear term R′·s, a quadratic term (k2 + 3·k3·x)·s² and a cubic term k3·s³. -/
theorem recombination_rate_expansion_in_excess_density (x k1 k2 k3 s : ℝ) (hx : 0 < x) (hk1 : 0 < k1) (hk2 : 0 < k2) (hk3 : 0 < k3) (hs : 0 < s) :
    k1 * (x + s) + k2 * (x + s) ^ 2 + k3 * (x + s) ^ 3 = k1 * x + k2 * x ^ 2 + k3 * x ^ 3 + (k1 + 2 * k2 * x + 3 * k3 * x ^ 2) * s + (k2 + 3 * k3 * x) * s ^ 2 + k3 * s ^ 3 := by
  ring

/-- The square of the slope R′ equals 4·k2·R plus the terms k1², 6·k1·k3·x², 8·k2·k3·x³ and 9·k3²·x⁴. -/
theorem slope_sq_eq_four_mul_radiative_coeff_mul_rate_add (x k1 k2 k3 : ℝ) (hx : 0 < x) (hk1 : 0 < k1) (hk2 : 0 < k2) (hk3 : 0 < k3) :
    (k1 + 2 * k2 * x + 3 * k3 * x ^ 2) ^ 2 = 4 * k2 * (k1 * x + k2 * x ^ 2 + k3 * x ^ 3) + k1 ^ 2 + 6 * k1 * k3 * x ^ 2 + 8 * k2 * k3 * x ^ 3 + 9 * k3 ^ 2 * x ^ 4 := by
  ring

end RecombinationRateAndDifferentialLifetimeIn
